import Mathlib

/-!
# Eigenvalues of 1 + σ·l for l = j ∓ 1/2 in the Dirac atom

Consider the one-electron Dirac equation in a spherical potential, with ħ = 1 and no magnetic field. Let σ be the Pauli matrices and l the orbital angular momentum. On a two-spinor with total and orbital angular momentum quantum numbers j and l, the operator A = 1 + σ·l has the eigenvalue j(j+1) − l(l+1) + 1/4; this expression is taken as given. Since A anticommutes with σ·p, the large and small components of an eigenspinor have opposite eigenvalues of A, which leads to the rule l′ = 2j − l for the orbital quantum number l′ of the small component. The theorems prove the algebraic step of evaluating the eigenvalue for l = j − 1/2 and l = j + 1/2. The symbol jj is j, treated as a positive real number.
-/

open Real

namespace EigenvaluesOfLForLJ

/-- For l = j − 1/2, the eigenvalue expression j(j+1) − l(l+1) + 1/4 of 1 + σ·l equals j + 1/2. -/
theorem spin_orbit_eigenvalue_for_l_eq_j_minus_half (jj : ℝ) (hjj : 0 < jj) :
    jj * (jj + 1) - (jj - 1 / 2) * (jj + 1 / 2) + 1 / 4 = jj + 1 / 2 := by
  ring

/-- For l = j + 1/2, the eigenvalue expression j(j+1) − l(l+1) + 1/4 of 1 + σ·l equals −(j + 1/2). -/
theorem spin_orbit_eigenvalue_for_l_eq_j_plus_half (jj : ℝ) (hjj : 0 < jj) :
    jj * (jj + 1) - (jj + 1 / 2) * (jj + 3 / 2) + 1 / 4 = -(jj + 1 / 2) := by
  ring

end EigenvaluesOfLForLJ
